import Mathlib

/-!
# Potential step of charge transferred across the interface of two oxides

Two linear dielectric oxides without mobile carriers meet at x = 0, x being the normal coordinate. Their relative permittivities are k1 (x < 0) and k2 (x > 0). Charge transfer leaves charges −s and +s per area at distances a1 and a2 from the interface, in oxides 1 and 2 respectively; Ls is their separation. With no field outside the pair, the potential step is sΛ/ε₀, where Λ = a1/k1 + a2/k2 is the reduced separation. Its two terms give the drops in the two oxides.

For point charges, the oxides are half-spaces and the method of images gives the potentials, in units of q/(4πε₀); r is the lateral distance from the charges. A pair, −q at −a1 and +q at a2 on one normal, produces for x > a2 three terms c/√(r²+h²), with coefficients c and normal distances h.
-/

open Real

namespace PotentialStepOfChargeTransferredAcross

/-- The fraction of the potential step that falls in oxide 1, (a1/k1)/Λ, equals k2·a1/(k2·a1 + k1·a2). -/
theorem fraction_of_step_in_oxide_one (k1 k2 a1 a2 : ℝ) (hk1 : 0 < k1) (hk2 : 0 < k2) (ha1 : 0 < a1) (ha2 : 0 < a2) :
    a1 / k1 / (a1 / k1 + a2 / k2) = k2 * a1 / (k2 * a1 + k1 * a2) := by
  field_simp

/-- When both sheets lie at the same distance from the interface, the fraction of the step in oxide 1 is k2/(k1 + k2). -/
theorem fraction_of_step_at_equal_distances (k1 k2 a1 : ℝ) (hk1 : 0 < k1) (hk2 : 0 < k2) (ha1 : 0 < a1) :
    k2 * a1 / (k2 * a1 + k1 * a1) = k2 / (k1 + k2) := by
  field_simp
  ring

/-- For sheets a distance Ls apart, the reduced separation equals Ls/k2 + a1·(1/k1 − 1/k2). At fixed Ls it thus varies linearly with the distance a1 of the negative sheet from the interface. -/
theorem reduced_separation_linear_in_pair_position (k1 k2 a1 Ls : ℝ) (hk1 : 0 < k1) (hk2 : 0 < k2) (ha1 : 0 < a1) (hLs : 0 < Ls) :
    a1 / k1 + (Ls - a1) / k2 = Ls / k2 + a1 * (1 / k1 - 1 / k2) := by
  ring

/-- For a point charge in oxide 1 at x = −a1, the potential of the charge and its image on side 1 equals the potential on side 2 at the interface, at any lateral distance r > 0. -/
theorem image_potential_continuous_at_interface (k1 k2 a1 r : ℝ) (hk1 : 0 < k1) (hk2 : 0 < k2) (ha1 : 0 < a1) (hr : 0 < r)
    (hne : √(r ^ 2 + (0 + a1) ^ 2) ≠ 0) (hne1 : √(r ^ 2 + (0 - a1) ^ 2) ≠ 0)
    (hne2 : (k1 + k2) * √(r ^ 2 + (0 + a1) ^ 2) ≠ 0) :
    (1 / √(r ^ 2 + (0 + a1) ^ 2) + (k1 - k2) / (k1 + k2) / √(r ^ 2 + (0 - a1) ^ 2)) / k1 = 2 / ((k1 + k2) * √(r ^ 2 + (0 + a1) ^ 2)) := by
  field_simp
  ring

/-- For a point charge in oxide 1 at x = −a1, k1 times the x-derivative of the potential on side 1 equals k2 times that of the potential on side 2, at x = 0 and any r > 0. That is, the normal displacement is continuous there. -/
theorem image_normal_displacement_continuous_at_interface (k1 k2 a1 r : ℝ) (hk1 : 0 < k1) (hk2 : 0 < k2) (ha1 : 0 < a1) (hr : 0 < r)
    (hne : √(r ^ 2 + (0 + a1) ^ 2) ≠ 0) (hne1 : √(r ^ 2 + (0 - a1) ^ 2) ≠ 0)
    (hne2 : (k1 + k2) * √(r ^ 2 + (0 + a1) ^ 2) ≠ 0) :
    deriv (fun x ↦ 1 / √(r ^ 2 + (x + a1) ^ 2) + (k1 - k2) / (k1 + k2) / √(r ^ 2 + (x - a1) ^ 2)) 0 = k2 * deriv (fun x ↦ 2 / ((k1 + k2) * √(r ^ 2 + (x + a1) ^ 2))) 0 := by
  have hder1 : HasDerivAt (fun x ↦ 1 / √(r ^ 2 + (x + a1) ^ 2) + (k1 - k2) / (k1 + k2) / √(r ^ 2 + (x - a1) ^ 2)) _ 0 :=
    ((hasDerivAt_const _ 1).fun_div (((((hasDerivAt_id' _).add_const a1).fun_pow 2).const_add (r ^ 2)).sqrt (by positivity)) (by positivity)).fun_add ((hasDerivAt_const _ ((k1 - k2) / (k1 + k2))).fun_div (((((hasDerivAt_id' _).sub_const a1).fun_pow 2).const_add (r ^ 2)).sqrt (by positivity)) (by positivity))
  have hder2 : HasDerivAt (fun x ↦ 2 / ((k1 + k2) * √(r ^ 2 + (x + a1) ^ 2))) _ 0 :=
    (hasDerivAt_const _ 2).fun_div ((((((hasDerivAt_id' _).add_const a1).fun_pow 2).const_add (r ^ 2)).sqrt (by positivity)).const_mul (k1 + k2)) (by positivity)
  rw [hder1.deriv, hder2.deriv]
  grind

/-- In the potential of the pair for x > a2, the coefficients of the positive charge, 1/k2, and of its image, (k2 − k1)/(k2·(k1 + k2)), add up to 2/(k1 + k2). This is the opposite of the coefficient of the negative charge. -/
theorem pair_potential_coefficients_cancel (k1 k2 : ℝ) (hk1 : 0 < k1) (hk2 : 0 < k2) :
    1 / k2 + (k2 - k1) / (k2 * (k1 + k2)) = 2 / (k1 + k2) := by
  field_simp
  ring

/-- The normal distances x − a2, x + a2 and x + a1 from the positive charge, its image and the negative charge, weighted by their coefficients in the pair potential, sum to −2·k1·Λ/(k1 + k2), whatever x is. -/
theorem weighted_sum_of_normal_distances_independent_of_x (k1 k2 a1 a2 x : ℝ) (hk1 : 0 < k1) (hk2 : 0 < k2) (ha1 : 0 < a1) (ha2 : 0 < a2) :
    (x - a2) / k2 + (k2 - k1) * (x + a2) / (k2 * (k1 + k2)) - 2 * (x + a1) / (k1 + k2) = (-2) * k1 * (a1 / k1 + a2 / k2) / (k1 + k2) := by
  field_simp
  ring

end PotentialStepOfChargeTransferredAcross
